import Mathlib

/-!
# Thermal runaway of a current-heated metal microbridge

A bridge of length Ls, with both ends at ambient temperature, carries a constant current I. Its resistance per length is r(1+aθ), where θ(x,t) is the temperature rise. The heat balance is

Cs·∂θ/∂t = Ks·∂²θ/∂x² − gs·θ + Ps·(1+aθ).

Here Cs is the heat capacity per length, Ks the thermal conductivity times the cross-section, gs the gas loss coefficient per length, and Ps = I²r; all are constant.

Steady profiles use qs = √((Ps·a−gs)/Ks) and zs = qs·Ls/2 when Ps·a > gs, and ms = √((gs−Ps·a)/Ks) when Ps·a < gs.

The lowest sine mode has loss coefficient G = gs+π²Ks/Ls² and amplitude b₁ = (2/Ls)∫θ·sin(πx/Ls)dx, integrated over the bridge. Above the runaway current (Ps·a > G), its growth rate is gam = (Ps·a−G)/Cs. Its amplitude is bz at time zero and b1t at time ts.
-/

open Real

namespace ThermalRunawayOfACurrentHeated

/-- The cosine profile Ps/(Ks·qs²)·[cos(qs·(x − Ls/2))/cos(qs·Ls/2) − 1] gives zero temperature rise at the anchor x = Ls, provided cos(qs·Ls/2) ≠ 0. -/
theorem cos_profile_vanishes_at_right_anchor (Ls Ks Ps qs : ℝ) (hLs : 0 < Ls) (hKs : 0 < Ks) (hPs : 0 < Ps) (hqs : 0 < qs)
    (hne : cos (qs * Ls / 2) ≠ 0) :
    Ps / (Ks * qs ^ 2) * (cos (qs * (Ls - Ls / 2)) / cos (qs * Ls / 2) - 1) + 1 = 1 := by
  field_simp
  ring

/-- The hyperbolic profile Ps/(Ks·ms²)·[1 − cosh(ms·(x − Ls/2))/cosh(ms·Ls/2)] gives zero temperature rise at the anchor x = 0. -/
theorem cosh_profile_vanishes_at_left_anchor (Ls Ks Ps ms : ℝ) (hLs : 0 < Ls) (hKs : 0 < Ks) (hPs : 0 < Ps) (hms : 0 < ms) :
    Ps / (Ks * ms ^ 2) * (1 - cosh (ms * (0 - Ls / 2)) / cosh (ms * Ls / 2)) + 1 = 1 := by
  simp only [Real.sinh_eq, Real.cosh_eq, Real.tanh_eq_sinh_div_cosh]
  field_simp
  ring

/-- The loss coefficient G of the lowest mode minus the resistance feedback Ps·a, written as gs + Ks·(2·zs/Ls)², equals (4·Ks/Ls²)·(π²/4 − zs²). -/
theorem lowest_mode_loss_minus_feedback_in_terms_of_z (Ls Ks gs zs : ℝ) (hLs : 0 < Ls) (hKs : 0 < Ks) (hgs : 0 < gs) (hzs : 0 < zs) :
    gs + π ^ 2 * Ks / Ls ^ 2 - (gs + Ks * (2 * zs / Ls) ^ 2) = 4 * Ks / Ls ^ 2 * (π ^ 2 / 4 - zs ^ 2) := by
  ring

/-- For positive gam and bz, the amplitude b₁(t) = bz·exp(gam·t) + (4·Ps/(π·Cs))·(exp(gam·t) − 1)/gam satisfies the lowest-mode equation Cs·db₁/dt = Cs·gam·b₁ + 4·Ps/π at every time ts > 0. -/
theorem growing_amplitude_solves_lowest_mode_equation (Ps Cs ts gam bz b1t : ℝ) (hPs : 0 < Ps) (hCs : 0 < Cs) (hts : 0 < ts) (hgam : 0 < gam)
    (hbz : 0 < bz)
    (eb1t : b1t = bz * exp (gam * ts) + 4 * Ps / (π * Cs) * (exp (gam * ts) - 1) / gam) :
    Cs * deriv (fun ts ↦ bz * exp (gam * ts) + 4 * Ps / (π * Cs) * (exp (gam * ts) - 1) / gam) ts = Cs * gam * b1t + 4 * Ps / π := by
  subst eb1t
  have hder : HasDerivAt (fun ts ↦ bz * exp (gam * ts) + 4 * Ps / (π * Cs) * (exp (gam * ts) - 1) / gam) _ ts :=
    (((hasDerivAt_id' _).const_mul gam).exp.const_mul bz).fun_add (((((hasDerivAt_id' _).const_mul gam).exp.sub_const 1).const_mul (4 * Ps / (π * Cs))).div_const gam)
  rw [hder.deriv]
  field_simp
  ring

/-- The amplitude b₁(t) = bz·exp(gam·t) + (4·Ps/(π·Cs))·(exp(gam·t) − 1)/gam equals bz at t = 0. -/
theorem growing_amplitude_initial_value (Ps Cs gam bz : ℝ) (hPs : 0 < Ps) (hCs : 0 < Cs) (hgam : 0 < gam) (hbz : 0 < bz) :
    bz * exp (gam * 0) + 4 * Ps / (π * Cs) * (exp (gam * 0) - 1) / gam = bz := by
  norm_num

end ThermalRunawayOfACurrentHeated
